import Mathlib

/-!
# Reaction rates and monomer balance for clusters nucleated during ion implantation

Ion implantation generates mobile defects (monomers) with diffusion coefficient Ds, at rate Gs per unit volume. Monomers vanish only by pairing into immobile, stable clusters or by capture at clusters, each at the steady diffusion-limited rate of an absorbing sphere.

In the reaction rates, r is the distance from the sphere's centre, ra its radius (capture radius or pair-binding distance) and Cs the monomer density far away.

In the relaxation, ts is time, Ns the fixed cluster density, kcs is 4π times the capture radius, Cs the initial monomer density and Crel the monomer density at time ts.

In the scaled rate equations, u and v are the monomer and cluster densities divided by √(Gs/(kcs·Ds)), cdot and ndot are their respective derivatives with respect to the scaled time ts·√(kcs·Ds·Gs), and kap is the pair-binding distance divided by the capture radius.
-/

open Real

namespace ReactionRatesAndMonomerBalanceFor

/-- For the monomer profile Cs·(1 − ra/r) around an absorbing sphere of radius ra, the inward diffusion current through a concentric sphere of radius r is 4π·ra·Ds·Cs, independent of r. -/
theorem inward_current_to_absorbing_sphere (r ra Ds Cs : ℝ) (hr : 0 < r) (hra : 0 < ra) (hDs : 0 < Ds) (hCs : 0 < Cs) :
    4 * π * r ^ 2 * Ds * deriv (fun r ↦ Cs * (1 - ra / r)) r = 4 * π * ra * Ds * Cs := by
  have hder : HasDerivAt (fun r ↦ Cs * (1 - ra / r)) _ r :=
    (((hasDerivAt_const _ ra).fun_div (hasDerivAt_id' _) (by positivity)).const_sub 1).const_mul Cs
  rw [hder.deriv]
  field_simp
  ring

/-- The inward current for the profile Cs·(1 − ra/r), with pair-binding distance ra and relative diffusion coefficient 2·Ds, multiplied by Cs/2 to count each pair once, equals 4π·ra·Ds·Cs². -/
theorem pair_nucleation_rate_from_diffusion_current (r ra Ds Cs : ℝ) (hr : 0 < r) (hra : 0 < ra) (hDs : 0 < Ds) (hCs : 0 < Cs) :
    Cs / 2 * 4 * π * r ^ 2 * (2 * Ds) * deriv (fun r ↦ Cs * (1 - ra / r)) r = 4 * π * ra * Ds * Cs ^ 2 := by
  have hder : HasDerivAt (fun r ↦ Cs * (1 - ra / r)) _ r :=
    (((hasDerivAt_const _ ra).fun_div (hasDerivAt_id' _) (by positivity)).const_sub 1).const_mul Cs
  rw [hder.deriv]
  field_simp
  ring

/-- At fixed cluster density Ns, the monomer density Crel that relaxes exponentially from Cs to Gs/(kcs·Ds·Ns) with rate constant kcs·Ds·Ns has the time derivative Gs − kcs·Ds·Ns·Crel. It thus satisfies the monomer balance without the pair term. -/
theorem exponential_relaxation_solves_generation_capture_balance (Ds Cs Gs ts kcs Ns Crel : ℝ) (hDs : 0 < Ds) (hCs : 0 < Cs) (hGs : 0 < Gs) (hts : 0 < ts)
    (hkcs : 0 < kcs) (hNs : 0 < Ns)
    (eCrel : Crel = Gs / (kcs * Ds * Ns) + (Cs - Gs / (kcs * Ds * Ns)) * exp ((-kcs) * Ds * Ns * ts)) :
    deriv (fun ts ↦ Gs / (kcs * Ds * Ns) + (Cs - Gs / (kcs * Ds * Ns)) * exp ((-kcs) * Ds * Ns * ts)) ts = Gs - kcs * Ds * Ns * Crel := by
  subst eCrel
  have hder : HasDerivAt (fun ts ↦ Gs / (kcs * Ds * Ns) + (Cs - Gs / (kcs * Ds * Ns)) * exp ((-kcs) * Ds * Ns * ts)) _ ts :=
    (((hasDerivAt_id' _).const_mul ((-kcs) * Ds * Ns)).exp.const_mul (Cs - Gs / (kcs * Ds * Ns))).const_add (Gs / (kcs * Ds * Ns))
  rw [hder.deriv]
  field_simp
  ring

/-- The scaled rate equations cdot = 1 − u·v − 2·kap·u² and ndot = kap·u² imply that the scaled capture rate u·v equals 1 − cdot − 2·ndot. -/
theorem scaled_capture_rate_from_rate_equations (kap u v cdot ndot : ℝ) (hkap : 0 < kap) (hu : 0 < u) (hv : 0 < v)
    (ecdot : cdot = 1 - u * v - 2 * kap * u ^ 2) (endot : ndot = kap * u ^ 2) :
    1 - cdot - 2 * ndot = u * v := by
  subst endot ecdot
  ring

end ReactionRatesAndMonomerBalanceFor
